import Mathlib

/-!
# Wagner's parabolic growth law for a compound layer between two pure solids

A compound layer of thickness x and B atom fraction n grows between pure solids A and B, with constant temperature and pressure, equal atomic volumes and interfacial equilibrium. z is the distance from the face touching A, gg the Gibbs energy released per atom on formation, kT the thermal energy, and DA, DB the constant mobilities times kT. The chemical potentials, measured from the pure solids, are taken linear: μA = −gg·z/((1−n)x), μB = −gg(1−z/x)/n. Fluxes relative to the lattice (times atomic volume, positive toward B) are JA = −(1−n)(DA/kT)·dμA/dz and JB = −n(DB/kT)·dμB/dz. Compound forms at rate |JB|/n at the A face, JA/(1−n) at the B face. For a finite composition range, cc is the local (or, where stated, mean) B fraction, and Kc a model Gibbs energy's curvature in cc. Di is the interdiffusion coefficient integrated over composition; t is time.
-/

open Real

namespace WagnerSParabolicGrowthLawFor

/-- For the linear profiles, the weighted sum (1−n)μA + nμB equals −gg at every position z. -/
theorem weighted_chemical_potentials_eq_formation_energy (n x gg z : ℝ) (hn : 0 < n) (hx : 0 < x) (hgg : 0 < gg) (hne : 1 - n ≠ 0) :
    (1 - n) * ((-gg) / (1 - n) * z / x) + n * ((-gg) / n * (1 - z / x)) = -gg := by
  field_simp
  ring

/-- For the linear profiles, the combination (1−n)JB − nJA equals −[(1−n)DB + n·DA]·n/kT times gg/(n·x), the slope of μB. -/
theorem interdiffusion_flux_of_linear_potentials (n x DA DB gg kT z : ℝ) (hn : 0 < n) (hx : 0 < x) (hDA : 0 < DA) (hDB : 0 < DB)
    (hgg : 0 < gg) (hkT : 0 < kT) (hne : 1 - n ≠ 0) :
    (1 - n) * ((-n) * DB / kT * deriv (fun z ↦ (-gg) / n * (1 - z / x)) z) - n * ((-(1 - n)) * DA / kT * deriv (fun z ↦ (-gg) / (1 - n) * z / x) z) = (-((1 - n) * DB + n * DA)) * n / kT * gg / (n * x) := by
  have hder1 : HasDerivAt (fun z ↦ (-gg) / n * (1 - z / x)) _ z :=
    (((hasDerivAt_id' _).div_const x).const_sub 1).const_mul ((-gg) / n)
  have hder2 : HasDerivAt (fun z ↦ (-gg) / (1 - n) * z / x) _ z :=
    ((hasDerivAt_id' _).const_mul ((-gg) / (1 - n))).div_const x
  rw [hder1.deriv, hder2.deriv]
  field_simp
  ring

/-- Take the model Gibbs energy G = −gg + Kc(cc−n)²/2, with μB = G + (1−cc)·dG/dcc, μA = G − cc·dG/dcc, and cc in place of n in the flux laws. Then the interdiffusion flux (1−cc)JB − cc·JA per unit gradient of cc is −[(1−cc)DB + cc·DA]·(cc/kT)·(1−cc)Kc. -/
theorem darken_relation_for_quadratic_gibbs_energy (n cc DA DB gg kT Kc : ℝ) (hn : 0 < n) (hcc : 0 < cc) (hDA : 0 < DA) (hDB : 0 < DB)
    (hgg : 0 < gg) (hkT : 0 < kT) (hKc : 0 < Kc) :
    (1 - cc) * ((-cc) * DB / kT * deriv (fun cc ↦ (-gg) + Kc / 2 * (cc - n) ^ 2 + (1 - cc) * Kc * (cc - n)) cc) - cc * ((-(1 - cc)) * DA / kT * deriv (fun cc ↦ (-gg) + Kc / 2 * (cc - n) ^ 2 - cc * Kc * (cc - n)) cc) = (-((1 - cc) * DB + cc * DA)) * cc / kT * (1 - cc) * Kc := by
  have hder1 : HasDerivAt (fun cc ↦ (-gg) + Kc / 2 * (cc - n) ^ 2 + (1 - cc) * Kc * (cc - n)) _ cc :=
    (((((hasDerivAt_id' _).sub_const n).fun_pow 2).const_mul (Kc / 2)).const_add (-gg)).fun_add ((((hasDerivAt_id' _).const_sub 1).mul_const Kc).fun_mul ((hasDerivAt_id' _).sub_const n))
  have hder2 : HasDerivAt (fun cc ↦ (-gg) + Kc / 2 * (cc - n) ^ 2 - cc * Kc * (cc - n)) _ cc :=
    (((((hasDerivAt_id' _).sub_const n).fun_pow 2).const_mul (Kc / 2)).const_add (-gg)).fun_sub (((hasDerivAt_id' _).mul_const Kc).fun_mul ((hasDerivAt_id' _).sub_const n))
  rw [hder1.deriv, hder2.deriv]
  ring

/-- With cc the mean B fraction of the layer, cc(1−cc) differs from n(1−n) by exactly (1−2n)(cc−n) − (cc−n)². -/
theorem mean_composition_factor_deviation (n cc : ℝ) (hn : 0 < n) (hcc : 0 < cc) :
    cc * (1 - cc) - n * (1 - n) = (1 - 2 * n) * (cc - n) - (cc - n) ^ 2 := by
  ring

end WagnerSParabolicGrowthLawFor
